import Mathlib

/-!
# Capillary spreading of drops between parallel plates and filling of a slit

A liquid of viscosity visc and surface tension tens wets two rigid parallel plates; cmean > 0 is the mean of the cosines of its two contact angles. It forms thin discs, one or num equal ones, of total volume vol. Capillary suction draws the unloaded upper plate down against viscous resistance. Flow is without slip; gravity and inertia are neglected. The gap is hgap, Rd is the radius of a single disc, and wN is the closing speed with num discs. For a single disc, hsol is the gap at time tm after the start at gap hst.

In the slit, hgap is the fixed height and Lsol the length filled by time tm, starting from empty. The slit is much wider than high, fed from a pool at ambient pressure and vented at its far end.
-/

open Real

namespace CapillarySpreadingOfDropsBetweenParallel

/-- The derivative of the wetting energy −2·tens·cmean·vol/hgap with respect to the gap is the capillary pull 2·tens·cmean·vol/hgap². -/
theorem deriv_wetting_energy_eq_capillary_pull (tens cmean hgap vol : ℝ) (htens : 0 < tens) (hcmean : 0 < cmean) (hhgap : 0 < hgap)
    (hvol : 0 < vol) :
    deriv (fun hgap ↦ (-2) * tens * cmean * vol / hgap) hgap = 2 * tens * cmean * vol / hgap ^ 2 := by
  have hder : HasDerivAt (fun hgap ↦ (-2) * tens * cmean * vol / hgap) _ hgap :=
    (hasDerivAt_const _ ((-2) * tens * cmean * vol)).fun_div (hasDerivAt_id' _) (by positivity)
  rw [hder.deriv]
  ring

/-- At the closing speed 4·tens·cmean·hgap²/(3·visc·Rd²), the viscous force on a single disc equals the capillary pull 2π·tens·cmean·Rd²/hgap. -/
theorem viscous_force_eq_capillary_pull_at_closing_speed (Rd visc tens cmean hgap : ℝ) (hRd : 0 < Rd) (hvisc : 0 < visc) (htens : 0 < tens)
    (hcmean : 0 < cmean) (hhgap : 0 < hgap) :
    3 * π * visc * (4 * tens * cmean * hgap ^ 2 / (3 * visc * Rd ^ 2)) * Rd ^ 4 / (2 * hgap ^ 3) = 2 * π * tens * cmean * Rd ^ 2 / hgap := by
  field_simp
  ring

/-- The gap hsol, given by 1/hsol² = 1/hst² + 8π·tens·cmean·tm/(3·visc·vol), satisfies the thinning law: its time derivative is −4π·tens·cmean·hsol³/(3·visc·vol). -/
theorem gap_solution_satisfies_thinning_law (visc tens cmean hst vol tm hsol : ℝ) (hvisc : 0 < visc) (htens : 0 < tens)
    (hcmean : 0 < cmean) (hhst : 0 < hst) (hvol : 0 < vol) (htm : 0 < tm)
    (ehsol : hsol = 1 / √(1 / hst ^ 2 + 8 * π * tens * cmean * tm / (3 * visc * vol))) :
    deriv (fun tm ↦ 1 / √(1 / hst ^ 2 + 8 * π * tens * cmean * tm / (3 * visc * vol))) tm = (-4) * π * tens * cmean * hsol ^ 3 / (3 * visc * vol) := by
  subst ehsol
  have hder : HasDerivAt (fun tm ↦ 1 / √(1 / hst ^ 2 + 8 * π * tens * cmean * tm / (3 * visc * vol))) _ tm :=
    (hasDerivAt_const _ 1).fun_div (((((hasDerivAt_id' _).const_mul (8 * π * tens * cmean)).div_const (3 * visc * vol)).const_add (1 / hst ^ 2)).sqrt (by positivity)) (by positivity)
  rw [hder.deriv]
  ring

/-- With the reciprocal gap written as π·Rd²/vol, the spreading-time term 3·visc·vol/(8π·tens·cmean·gap²) becomes 3π·visc·Rd⁴/(8·tens·cmean·vol). -/
theorem spreading_time_term_in_terms_of_radius (Rd visc tens cmean vol : ℝ) (hRd : 0 < Rd) (hvisc : 0 < visc) (htens : 0 < tens)
    (hcmean : 0 < cmean) (hvol : 0 < vol) :
    3 * visc * vol / (8 * π * tens * cmean) * (π * Rd ^ 2 / vol) ^ 2 = 3 * π * visc * Rd ^ 4 / (8 * tens * cmean * vol) := by
  field_simp

/-- When num equal drops close at num times the speed of a single drop with the same total volume and gap, their total viscous resistance equals the capillary pull 2·tens·cmean·vol/hgap². -/
theorem viscous_force_eq_capillary_pull_for_equal_drops (visc tens cmean hgap vol num wN : ℝ) (hvisc : 0 < visc) (htens : 0 < tens)
    (hcmean : 0 < cmean) (hhgap : 0 < hgap) (hvol : 0 < vol) (hnum : 0 < num)
    (ewN : wN = num * 4 * π * tens * cmean * hgap ^ 3 / (3 * visc * vol)) :
    num * 3 * visc * wN * (vol / num) ^ 2 / (2 * π * hgap ^ 5) = 2 * tens * cmean * vol / hgap ^ 2 := by
  subst ewN
  field_simp
  ring

/-- The filled length Lsol = √(tens·cmean·hgap·tm/(3·visc)) grows at the mean flow velocity hgap²/(12·visc) times the pressure gradient 2·tens·cmean/(hgap·Lsol). -/
theorem filled_length_satisfies_slit_filling_law (visc tens cmean hgap tm Lsol : ℝ) (hvisc : 0 < visc) (htens : 0 < tens)
    (hcmean : 0 < cmean) (hhgap : 0 < hgap) (htm : 0 < tm)
    (eLsol : Lsol = √(tens * cmean * hgap * tm / (3 * visc))) :
    deriv (fun tm ↦ √(tens * cmean * hgap * tm / (3 * visc))) tm = hgap ^ 2 / (12 * visc) * 2 * tens * cmean / (hgap * Lsol) := by
  subst eLsol
  have hder : HasDerivAt (fun tm ↦ √(tens * cmean * hgap * tm / (3 * visc))) _ tm :=
    (((hasDerivAt_id' _).const_mul (tens * cmean * hgap)).div_const (3 * visc)).sqrt (by positivity)
  rw [hder.deriv]
  field_simp
  ring

end CapillarySpreadingOfDropsBetweenParallel
